import Mathlib

/-!
# Linear-parabolic oxide growth and its sensitivity to the linear rate constant

Dry oxidation of the carbon face of 4H-SiC at fixed temperature and oxygen pressure is described by a linear-parabolic (Deal-Grove) model. The oxide starts from zero thickness, and its thickness after the oxidation time t is X = −B/(2k) + √(B²/(4k²) + Bt). Here B > 0 is the parabolic rate constant and k > 0 is the linear rate constant, which is the growth rate at zero thickness. The quotient B/k is a length. SK is k times the derivative of the thickness with respect to k at fixed B and t, which is the sensitivity of the thickness to ln k.
-/

open Real

namespace LinearParabolicOxideGrowthAndIts

/-- At any time t > 0, the oxide thickness given by the closed formula grows at the rate B/(2X + B/k). -/
theorem oxide_thickness_satisfies_growth_law (B k t X : ℝ) (hB : 0 < B) (hk : 0 < k) (ht : 0 < t) (hne : 2 * X + B / k ≠ 0)
    (eX : X = (-B) / (2 * k) + √(B ^ 2 / (4 * k ^ 2) + B * t)) :
    deriv (fun t ↦ (-B) / (2 * k) + √(B ^ 2 / (4 * k ^ 2) + B * t)) t = B / (2 * X + B / k) := by
  subst eX
  have hder : HasDerivAt (fun t ↦ (-B) / (2 * k) + √(B ^ 2 / (4 * k ^ 2) + B * t)) _ t :=
    ((((hasDerivAt_id' _).const_mul B).const_add (B ^ 2 / (4 * k ^ 2))).sqrt (by positivity)).const_add ((-B) / (2 * k))
  rw [hder.deriv]
  ring

/-- The sensitivity of the oxide thickness to ln k, at fixed parabolic rate constant and time, is (B/k)·X/(2X + B/k). -/
theorem thickness_sensitivity_to_log_linear_rate_constant (B k t SK X : ℝ) (hB : 0 < B) (hk : 0 < k) (ht : 0 < t) (hne : 2 * X + B / k ≠ 0)
    (eSK : SK = k * deriv (fun k ↦ (-B) / (2 * k) + √(B ^ 2 / (4 * k ^ 2) + B * t)) k)
    (eX : X = (-B) / (2 * k) + √(B ^ 2 / (4 * k ^ 2) + B * t)) :
    SK = B / k * X / (2 * X + B / k) := by
  subst eX eSK
  have hder : HasDerivAt (fun k ↦ (-B) / (2 * k) + √(B ^ 2 / (4 * k ^ 2) + B * t)) _ k :=
    ((hasDerivAt_const _ (-B)).fun_div ((hasDerivAt_id' _).const_mul 2) (by positivity)).fun_add ((((hasDerivAt_const _ (B ^ 2)).fun_div (((hasDerivAt_id' _).fun_pow 2).const_mul 4) (by positivity)).add_const (B * t)).sqrt (by positivity))
  rw [hder.deriv]
  field_simp
  ring

end LinearParabolicOxideGrowthAndIts
